import Mathlib

/-!
# Ortho–para weights and rotational Raman lines of symmetric linear molecules

A linear molecule with two identical nuclei of spin s is treated as a rigid rotor with energies BJ(J+1). With n = 2s+1, there are n(n+1)/2 exchange-symmetric (ortho) and n(n−1)/2 antisymmetric (para) nuclear spin states. Spin statistics assigns each rotational level to one set, depending on the electronic function's sign under nuclear exchange.

The sample electronic functions fup, fgm and fum have symmetry Σu⁺, Σg⁻ and Σu⁻. In them x1, y1, z1 and x2, y2 are coordinates of two electrons, measured from the nuclear midpoint with z along the axis. Zn is the signed z-component of the internuclear vector; exchange reverses only Zn.

The variable x is the rotational quantum number J, taken as real, and t = B/(k_B T) at temperature T. The Raman line factor for J → J+2 is taken as (2J+1)(2J+5)/2 times the integral of the Legendre product P_{J+2}P₂P_J over [−1, 1].
-/

open Real

namespace OrthoParaWeightsAndRotationalRaman

/-- For nuclear spin s > 0 and n = 2s+1, the ortho count n(n+1)/2 equals (s+1)(2s+1). -/
theorem ortho_spin_state_count (s : ℝ) (hs : 0 < s) :
    (2 * s + 1) * (2 * s + 1 + 1) / 2 = (s + 1) * (2 * s + 1) := by
  ring

/-- For nuclear spin s > 0 and n = 2s+1, the para count n(n−1)/2 equals s(2s+1). -/
theorem para_spin_state_count (s : ℝ) (hs : 0 < s) :
    (2 * s + 1) * (2 * s + 1 - 1) / 2 = s * (2 * s + 1) := by
  ring

/-- The sample Σu⁺ function Zn·z1 changes sign when the nuclei are exchanged, Zn → −Zn. -/
theorem sigma_u_plus_sample_odd_under_exchange (z1 Zn fup : ℝ) (efup : fup = Zn * z1) :
    (-Zn) * z1 = -fup := by
  subst efup
  ring

/-- The sample Σg⁻ function Zn·(x1·y2 − y1·x2) changes sign when both electrons are reflected in the xz-plane, which contains the molecular axis. -/
theorem sigma_g_minus_sample_odd_under_reflection (x1 y1 x2 y2 Zn fgm : ℝ) (efgm : fgm = Zn * (x1 * y2 - y1 * x2)) :
    Zn * (x1 * (-y2) - (-y1) * x2) = -fgm := by
  subst efgm
  ring

/-- The sample Σg⁻ function Zn·(x1·y2 − y1·x2) is unchanged when both electron positions are inverted at fixed nuclei. -/
theorem sigma_g_minus_sample_even_under_electron_inversion (x1 y1 x2 y2 Zn fgm : ℝ) (efgm : fgm = Zn * (x1 * y2 - y1 * x2)) :
    Zn * ((-x1) * (-y2) - (-y1) * (-x2)) = fgm := by
  subst efgm
  ring

/-- The sample Σg⁻ function Zn·(x1·y2 − y1·x2) changes sign when the nuclei are exchanged. -/
theorem sigma_g_minus_sample_odd_under_exchange (x1 y1 x2 y2 Zn fgm : ℝ) (efgm : fgm = Zn * (x1 * y2 - y1 * x2)) :
    (-Zn) * (x1 * y2 - y1 * x2) = -fgm := by
  subst efgm
  ring

/-- For the sample Σu⁻ function Zn²·z1·(x1·y2 − y1·x2), exchanging the nuclei gives the same value as turning the electrons by a half-turn about the y-axis at fixed nuclei. -/
theorem sigma_u_minus_sample_exchange_eq_electron_half_turn (x1 y1 z1 x2 y2 Zn : ℝ) :
    (-Zn) * z1 * (-Zn) * (x1 * y2 - y1 * x2) = Zn * (-z1) * Zn * ((-x1) * y2 - y1 * (-x2)) := by
  ring

/-- The sample Σu⁻ function Zn²·z1·(x1·y2 − y1·x2) is unchanged when the nuclei are exchanged. -/
theorem sigma_u_minus_sample_even_under_exchange (x1 y1 z1 x2 y2 Zn fum : ℝ) (efum : fum = Zn * z1 * Zn * (x1 * y2 - y1 * x2)) :
    (-Zn) * z1 * (-Zn) * (x1 * y2 - y1 * x2) = fum := by
  subst efum
  ring

/-- For J = x > 0, the product of the prefactor (2J+1)(2J+5)/2, the Legendre expansion coefficient 3(J+1)(J+2)/[2(2J+1)(2J+3)] and the normalisation integral's value 2/(2J+5) equals the line factor 3(J+1)(J+2)/[2(2J+3)]. -/
theorem raman_line_factor_simplifies (x : ℝ) (hx : 0 < x) :
    (2 * x + 1) * (2 * x + 5) / 2 * 3 * (x + 1) * (x + 2) / (2 * (2 * x + 1) * (2 * x + 3)) * 2 / (2 * x + 5) = 3 * (x + 1) * (x + 2) / (2 * (2 * x + 3)) := by
  field_simp

/-- For J = x > 0, the rigid-rotor levels J+2 and J differ in energy by 4J+6 in units of B. -/
theorem raman_shift_in_units_of_rotational_constant (x : ℝ) (hx : 0 < x) :
    (x + 2) * (x + 3) - x * (x + 1) = 4 * x + 6 := by
  ring

/-- For t > 0 and x > 0, the derivative of −exp(−t·x(x+1))/t with respect to x is (2x+1)·exp(−t·x(x+1)), the term of the rotational partition sum at J = x. -/
theorem rotational_partition_term_antiderivative (t x : ℝ) (ht : 0 < t) (hx : 0 < x) :
    deriv (fun x ↦ (-exp ((-t) * x * (x + 1))) / t) x = (2 * x + 1) * exp ((-t) * x * (x + 1)) := by
  have hder : HasDerivAt (fun x ↦ (-exp ((-t) * x * (x + 1))) / t) _ x :=
    (((hasDerivAt_id' _).const_mul (-t)).fun_mul ((hasDerivAt_id' _).add_const 1)).exp.fun_neg.div_const t
  rw [hder.deriv]
  field_simp
  ring

end OrthoParaWeightsAndRotationalRaman
